import Mathlib

/-!
# Contact timing and the tribocorrosion of copper

Abrasive particles touch a copper surface, and each contact instantly restores the same bare state. Between contacts, the oxidation current density decays exponentially with time constant s to a passive value. The contact intervals X are independent and identically distributed with mean T, and r = T/s. The active part of the mean current density is its excess over the passive value.

Two models of the timing use a parameter n > 0. In the stage model, X is the sum of n independent exponentially distributed stages, each of mean T/n. The mean of exp(−X/s) is then (1 + r/n)⁻ⁿ, and n is treated as continuous. In the burst model, X is T/n with probability n/(n + 1) and nT with probability 1/(n + 1).
-/

open Real

namespace ContactTimingAndTheTribocorrosionOf

/-- In the stage model, the negative logarithm of the mean of exp(−X/s) is n ln(1 + r/n). Its derivative with respect to n at fixed r is ln(1 + r/n) − (r/n)/(1 + r/n). -/
theorem deriv_stage_neg_log_mean_exp (r n : ℝ) (hr : 0 < r) (hn : 0 < n) :
    deriv (fun n ↦ n * log (1 + r / n)) n = log (1 + r / n) - r / n / (1 + r / n) := by
  have hder : HasDerivAt (fun n ↦ n * log (1 + r / n)) _ n :=
    (hasDerivAt_id' _).fun_mul ((((hasDerivAt_const _ r).fun_div (hasDerivAt_id' _) (by positivity)).const_add 1).log (by positivity))
  rw [hder.deriv]
  field_simp
  ring

/-- In the burst model, the intervals T/n and nT, weighted with their probabilities, have the mean T. -/
theorem burst_mean_interval_eq (T n : ℝ) (hT : 0 < T) (hn : 0 < n) :
    (n * (T / n) + n * T) / (n + 1) = T := by
  field_simp
  ring

/-- The ratio of the active part for regular contacts to that for Poisson contacts is (1 + r)(1 − e⁻ʳ)/r. Its derivative with respect to r is e⁻ʳ(1 + r + r² − eʳ)/r². -/
theorem deriv_regular_to_poisson_active_ratio (r : ℝ) (hr : 0 < r) :
    deriv (fun r ↦ (1 + r) * (1 - exp (-r)) / r) r = exp (-r) * (1 + r + r ^ 2 - exp r) / r ^ 2 := by
  have hder : HasDerivAt (fun r ↦ (1 + r) * (1 - exp (-r)) / r) _ r :=
    (((hasDerivAt_id' _).const_add 1).fun_mul ((hasDerivAt_id' _).fun_neg.exp.const_sub 1)).fun_div (hasDerivAt_id' _) (by positivity)
  rw [hder.deriv]
  simp only [Real.exp_add, Real.exp_sub, Real.exp_neg]
  field_simp
  ring

end ContactTimingAndTheTribocorrosionOf
